import Mathlib

/-!
# Two algebraic steps in bounding the shell spacing of a spherical sodium cluster

A closed-shell sodium cluster is modelled as N electrons in a constant potential inside a hard-walled sphere of radius rr. Each level has wave number z/rr, where z is a zero of a spherical Bessel function, and kinetic energy proportional to z². Let z_H and z_L belong to the highest occupied and lowest empty levels.

A hard-walled cube of side 2·rr/√3 is inscribed in the sphere. Q is the smallest integer with Q³ ≥ N/2; the theorems allow any positive real Q. The cube's orbitals with all three quantum numbers at most Q have wave numbers at most √3·π·Q divided by the side. The min–max principle then gives z_H ≤ 3πQ/2, and z_L ≤ z_H + π because the zeros of j₀ are multiples of π. These inequalities are taken as given; the theorems prove two algebraic identities used in bounding z_L² − z_H².
-/

open Real

namespace TwoAlgebraicStepsInBoundingThe

/-- The wave number √3·π·Q divided by the side 2·rr/√3, that of the inscribed cube's orbital with all three quantum numbers equal to Q, equals 3πQ/(2·rr). -/
theorem inscribed_cube_wave_number (Q rr : ℝ) (hQ : 0 < Q) (hrr : 0 < rr) :
    √3 * π * Q / (2 * rr / √3) = 3 * π * Q / (2 * rr) := by
  grind

/-- The squares of 3πQ/2 + π and 3πQ/2, the upper bounds for z_L and z_H, differ by π²(3Q + 1). -/
theorem difference_of_squared_bessel_zero_bounds (Q : ℝ) (hQ : 0 < Q) :
    (3 * π * Q / 2 + π) ^ 2 - (3 * π * Q / 2) ^ 2 = π ^ 2 * (3 * Q + 1) := by
  ring

end TwoAlgebraicStepsInBoundingThe
